import Mathlib

/-!
# Permeability and stop-band edges of a magnetised ferrite

A saturated, uniform ferrite without damping, exchange or anisotropy has its static internal field H₀ and magnetisation Ms along +z. Small fields h vary as exp(−iwt), with w the angular frequency. With γ > 0 in dM/dt = −γμ₀ M × H, w0 = γμ₀H₀ and wM = γμ₀Ms. To first order, the transverse flux density is bx = μ₀(mur hx − i kap hy), by = μ₀(i kap hx + mur hy), which defines the relative quantities mur and kap.

For a wave travelling across the magnetisation with its electric field parallel to it, the effective relative permeability is μeff = (mur² − kap²)/mur = ((w0 + wM)² − w²)/(w0(w0 + wM) − w²). It is negative in a stop band between the lower edge √(w0(w0 + wM)) and the upper edge w0 + wM.
-/

open Real

namespace PermeabilityAndStopBandEdgesOf

/-- At fixed wM, the derivative of the lower stop-band edge √(w0(w0 + wM)) with respect to w0 is 2w0 + wM divided by twice that edge. -/
theorem deriv_lower_band_edge_wrt_w0 (w0 wM : ℝ) (hw0 : 0 < w0) (hwM : 0 < wM) :
    deriv (fun w0 ↦ √(w0 * (w0 + wM))) w0 = (2 * w0 + wM) / (2 * √(w0 * (w0 + wM))) := by
  have hder : HasDerivAt (fun w0 ↦ √(w0 * (w0 + wM))) _ w0 :=
    ((hasDerivAt_id' _).fun_mul ((hasDerivAt_id' _).add_const wM)).sqrt (by positivity)
  rw [hder.deriv]
  ring

/-- Away from the two band edges, this is the derivative of ln|μeff| with respect to w0, at fixed w and wM. -/
theorem deriv_log_abs_effective_permeability_wrt_w0 (w w0 wM : ℝ) (hw : 0 < w) (hw0 : 0 < w0) (hwM : 0 < wM)
    (hne : w ^ 2 - w0 * (w0 + wM) ≠ 0) (hne1 : (w0 + wM) ^ 2 - w ^ 2 ≠ 0) :
    deriv (fun w0 ↦ log (((w0 + wM) ^ 2 - w ^ 2) / (w ^ 2 - w0 * (w0 + wM)))) w0 = 2 * (w0 + wM) / ((w0 + wM) ^ 2 - w ^ 2) + (2 * w0 + wM) / (w ^ 2 - w0 * (w0 + wM)) := by
  have hder : HasDerivAt (fun w0 ↦ log (((w0 + wM) ^ 2 - w ^ 2) / (w ^ 2 - w0 * (w0 + wM)))) _ w0 :=
    (((((hasDerivAt_id' _).add_const wM).fun_pow 2).sub_const (w ^ 2)).fun_div (((hasDerivAt_id' _).fun_mul ((hasDerivAt_id' _).add_const wM)).const_sub (w ^ 2)) hne).log (by positivity)
  rw [hder.deriv]
  field_simp
  ring

/-- The expression for mur keeps its value when w0 and wM both change sign, as they do when the static field and the magnetisation are reversed. -/
theorem mur_unchanged_under_reversal (w w0 wM mur : ℝ) (hw : 0 < w) (hw0 : 0 < w0) (hwM : 0 < wM) (hne : w0 ^ 2 - w ^ 2 ≠ 0)
    (hne1 : (-w0) ^ 2 - w ^ 2 ≠ 0) (emur : mur = 1 + w0 * wM / (w0 ^ 2 - w ^ 2)) :
    1 + (-w0) * (-wM) / ((-w0) ^ 2 - w ^ 2) = mur := by
  subst emur
  ring

/-- The expression for kap changes sign when w0 and wM both change sign, as they do when the static field and the magnetisation are reversed. -/
theorem kap_changes_sign_under_reversal (w w0 wM kap : ℝ) (hw : 0 < w) (hw0 : 0 < w0) (hwM : 0 < wM) (hne : w0 ^ 2 - w ^ 2 ≠ 0)
    (hne1 : (-w0) ^ 2 - w ^ 2 ≠ 0) (ekap : kap = w * wM / (w0 ^ 2 - w ^ 2)) :
    w * (-wM) / ((-w0) ^ 2 - w ^ 2) = -kap := by
  subst ekap
  ring

/-- The relative permeability mur + kap, which applies to a transverse field turning counterclockwise about +z, equals (w0 + wM − w)/(w0 − w). -/
theorem counterclockwise_permeability_eq (w w0 wM kap mur : ℝ) (hw : 0 < w) (hw0 : 0 < w0) (hwM : 0 < wM)
    (hne : w0 ^ 2 - w ^ 2 ≠ 0) (hne1 : w0 - w ≠ 0) (ekap : kap = w * wM / (w0 ^ 2 - w ^ 2))
    (emur : mur = 1 + w0 * wM / (w0 ^ 2 - w ^ 2)) :
    mur + kap = (w0 + wM - w) / (w0 - w) := by
  subst emur ekap
  field_simp
  ring

/-- The relative permeability mur − kap, which applies to a transverse field turning clockwise about +z, equals (w0 + wM + w)/(w0 + w). -/
theorem clockwise_permeability_eq (w w0 wM kap mur : ℝ) (hw : 0 < w) (hw0 : 0 < w0) (hwM : 0 < wM)
    (hne : w0 ^ 2 - w ^ 2 ≠ 0) (ekap : kap = w * wM / (w0 ^ 2 - w ^ 2))
    (emur : mur = 1 + w0 * wM / (w0 ^ 2 - w ^ 2)) :
    mur - kap = (w0 + wM + w) / (w0 + w) := by
  subst emur ekap
  field_simp
  ring

end PermeabilityAndStopBandEdgesOf
